import Mathlib

/-!
# Two-level model of the distortion of an ideal envelope limiter

A memoryless limiter keeps the phase of a complex signal and clips its envelope r to f = min(r, G). Envelopes and the clipping level G are in units of the root-mean-square input envelope, so ⟨r²⟩ = 1, where ⟨·⟩ is the ensemble average. Distortion is the part of the output uncorrelated with the input. Its normalised power is the output power ⟨f²⟩ minus the square of the correlated gain ⟨rf⟩.

In the two-level model, the envelope takes the unclipped value u with probability 1 − q, and the value G + w with probability q. Thus w is the overshoot and q the clipping probability.

For an input to be matched, such as a Gaussian one, m1 = ⟨r − f⟩ and m2 = ⟨(r − f)²⟩ are the moments of the clipped excess. The model reproduces them with q = m1²/m2 and w = m2/m1. All variables are positive.
-/

open Real

namespace TwoLevelModelOfTheDistortion

/-- For the two-level input, the input power times the output power, minus the squared input–output correlation, equals q(1 − q)u²w². At unit input power this is the distortion power. -/
theorem two_level_distortion_power_identity (G u w q : ℝ) (hG : 0 < G) (hu : 0 < u) (hw : 0 < w) (hq : 0 < q) :
    ((1 - q) * u ^ 2 + q * (G + w) ^ 2) * ((1 - q) * u ^ 2 + q * G ^ 2) - ((1 - q) * u ^ 2 + q * G * (G + w)) ^ 2 = q * (1 - q) * u ^ 2 * w ^ 2 := by
  ring

/-- With the matched clipping probability q = m1²/m2 and overshoot w = m2/m1, the upper level's contribution q(G + w)² to the input power equals its contribution qG² to the output power plus 2·G·m1 + m2. -/
theorem matched_upper_level_power_from_excess_moments (G m1 m2 : ℝ) (hG : 0 < G) (hm1 : 0 < m1) (hm2 : 0 < m2) :
    m1 ^ 2 / m2 * (G + m2 / m1) ^ 2 = m1 ^ 2 / m2 * G ^ 2 + 2 * G * m1 + m2 := by
  field_simp
  ring

end TwoLevelModelOfTheDistortion
